import Mathlib

/-!
# Germane depletion in a stirred plasma reactor: sensitivity of outflow and growth rate

Germanium is deposited from dilute germane fed at a fixed rate into a hydrogen discharge. The gas is perfectly stirred and in a steady state. Germane is lost only by pumping and electron-impact dissociation, and every freed germanium atom ends in a film growing uniformly over a fixed area.

In the theorems, t is the residence time and kn is the dissociation rate per germane molecule, the dissociation coefficient times the electron density. The dimensionless variable z is the product kn·t, and log is the natural logarithm.

Balancing feed against outflow and dissociation gives the depleted fraction D = kn·t/(1 + kn·t), to which the growth rate is proportional. The germane outflow with the discharge on, divided by that with it off, is r = 1 − D = 1/(1 + z). These expressions are taken as given.
-/

open Real

namespace GermaneDepletionInAStirredPlasma

/-- For z > 0, z times the derivative of the outflow ratio r = 1/(1 + z) with respect to z equals −r(1 − r). -/
theorem outflow_ratio_sensitivity (z : ℝ) (hz : 0 < z) :
    z * deriv (fun z ↦ 1 / (1 + z)) z = (-(1 / (1 + z))) * (1 - 1 / (1 + z)) := by
  have hder : HasDerivAt (fun z ↦ 1 / (1 + z)) _ z :=
    (hasDerivAt_const _ 1).fun_div ((hasDerivAt_id' _).const_add 1) (by positivity)
  rw [hder.deriv]
  field_simp
  ring

/-- For positive kn and t, kn times the derivative of log D with respect to the dissociation rate kn, at fixed residence time t, equals 1/(1 + kn·t). Here D = kn·t/(1 + kn·t) is the depleted fraction. -/
theorem depleted_fraction_log_sensitivity_to_dissociation_rate (t kn : ℝ) (ht : 0 < t) (hkn : 0 < kn) :
    kn * deriv (fun kn ↦ log (kn * t / (1 + kn * t))) kn = 1 / (1 + kn * t) := by
  have hder : HasDerivAt (fun kn ↦ log (kn * t / (1 + kn * t))) _ kn :=
    (((hasDerivAt_id' _).mul_const t).fun_div (((hasDerivAt_id' _).mul_const t).const_add 1) (by positivity)).log (by positivity)
  rw [hder.deriv]
  field_simp
  ring

end GermaneDepletionInAStirredPlasma
